import Mathlib

/-!
# Gauge linearity with scatter in wafer thickness

A film-thickness gauge is checked with oxide wafers. Each wafer is assigned the mean thickness z of its batch, while its true thickness x deviates from z with mean zero and standard deviation u, the same in every batch. The gauge reads a + b·x + c·x² plus noise of mean zero, where a is the constant term, b the coefficient of x and c the coefficient of x² in the response. Mean readings are taken over wafers and noise at fixed z. The true bias of the gauge at thickness x is its noise-free reading minus x, which is a + (b − 1)·x + c·x².
-/

open Real

namespace GaugeLinearityWithScatterInWafer

/-- If the true thickness is z − u/√2 with probability 2/3 and z + √2·u with probability 1/3, the mean reading is the gauge response at the assigned thickness z plus c·u². -/
theorem mean_reading_for_skewed_two_point_scatter (a b c z u : ℝ) (hu : 0 < u) :
    2 * (a + b * (z - u / √2) + c * (z - u / √2) ^ 2) / 3 + (a + b * (z + √2 * u) + c * (z + √2 * u) ^ 2) / 3 = a + c * u ^ 2 + b * z + c * z ^ 2 := by
  grind

/-- Subtracting the assigned thickness z from the mean reading a + c·u² + b·z + c·z² gives the true bias at z plus c·u². -/
theorem mean_plotted_bias_eq_true_bias_add_shift (a b c z u : ℝ) (hu : 0 < u) :
    a + c * u ^ 2 + b * z + c * z ^ 2 - z = a + (b - 1) * z + c * z ^ 2 + c * u ^ 2 := by
  ring

end GaugeLinearityWithScatterInWafer
